import Mathlib

/-!
# Free energy of block copolymer lamellae in a guide of fixed pitch

A guide of fixed pitch holds n lamellar periods of a symmetric, strongly segregated diblock copolymer. The blocks are uniformly stretched Gaussian chains, and the interfacial tension is constant. At period L the free energy per chain, up to terms independent of L, is A·L² + 2·A·Lb³/L. The first term is the stretching energy, the second the interfacial energy, and Lb is the bulk period, at which the sum has its minimum F₀ = 3·A·Lb².

L is the length of a single period and m the mean period, pitch/n. The ratio of the imposed period to the bulk period is x, and s = x − 1 is the strain. The ratio of the pitch to the bulk period is p, so that x = p/n.
-/

open Real

namespace FreeEnergyOfBlockCopolymerLamellae

/-- The cube of a period L, minus its linear approximation around the mean period m, equals (L − m)²(L + 2m). -/
theorem cubed_period_deviation_from_tangent_at_mean (L m : ℝ) (hL : 0 < L) (hm : 0 < m) :
    L ^ 3 - m ^ 3 - 3 * m ^ 2 * (L - m) = (L - m) ^ 2 * (L + 2 * m) := by
  ring

/-- At the period x·Lb, the sum of stretching and interfacial energy per chain equals (F₀/3)(x² + 2/x), with F₀ = 3·A·Lb². -/
theorem free_energy_in_terms_of_period_ratio (Lb A x : ℝ) (hLb : 0 < Lb) (hA : 0 < A) (hx : 0 < x) :
    A * (x * Lb) ^ 2 + 2 * A * Lb ^ 3 / (x * Lb) = 3 * A * Lb ^ 2 / 3 * (x ^ 2 + 2 / x) := by
  field_simp

/-- The misfit cost per chain in units of F₀/3, x² + 2/x − 3, equals (x − 1)²(x + 2)/x. -/
theorem misfit_cost_factorization (x : ℝ) (hx : 0 < x) :
    x ^ 2 + 2 / x - 3 = (x - 1) ^ 2 * (x + 2) / x := by
  field_simp
  ring

/-- The ratio of the misfit cost to the quadratic law F₀s², (3 + s)/(3(1 + s)), equals 1 − 2s/(3(1 + s)). -/
theorem misfit_cost_ratio_to_quadratic_law (s : ℝ) (hne : 3 * (1 + s) ≠ 0) :
    (3 + s) / (3 * (1 + s)) = 1 - 2 * s / (3 * (1 + s)) := by
  grind

/-- When the number of periods on the same pitch goes from n to n + 1, the free energy per chain in units of F₀/3 changes by 2/p − p²(2n + 1)/(n²(n + 1)²). -/
theorem free_energy_change_on_adding_one_period (p n : ℝ) (hp : 0 < p) (hn : 0 < n) :
    p ^ 2 / (n + 1) ^ 2 + 2 * (n + 1) / p - (p ^ 2 / n ^ 2 + 2 * n / p) = 2 / p - p ^ 2 * (2 * n + 1) / (n ^ 2 * (n + 1) ^ 2) := by
  field_simp
  ring

end FreeEnergyOfBlockCopolymerLamellae
